import Mathlib

/-!
# Absorption and emission of thermal centres: mode counting, cross-section prefactors and Gaussian bands

Randomly oriented centres in a transparent isotropic host have two manifolds, each internally thermal at temperature T. For electric-dipole transitions and constant refractive index, the reduced emission and absorption bands (proportional to cross section/frequency) obey McCumber's relation Sₑ(E) = Sₐ(E)·exp((μ−E)/kT).

Here nu is frequency, cc the vacuum light speed, hh Planck's constant h, ep the vacuum permittivity, t = kT, and m0 = μ, the upper manifold's free energy minus the lower's. The index is n0 + n1·nu in the mode count, otherwise the constant n0. Ea and s are the mean energy and standard deviation of a Gaussian Sₐ. Lr is the relaxation energy of a classical vibration with equal curvature in both manifolds. The variable x is vacuum wavelength in the wavelength conversion, photon energy E in completing the square, and E minus the line's zero-phonon energy in the single-line identity.
-/

open Real

namespace AbsorptionAndEmissionOfThermalCentres

/-- For the index n = n0 + n1·ν with positive n0 and n1, the number of modes per volume up to frequency ν is 2·(4π/3)·Q³/(2π)³, where Q = 2πnν/c. Its derivative with respect to ν is 8πn²ν²/(c²·v_g), with group velocity v_g = c/(n0 + 2·n1·ν). -/
theorem mode_density_for_linear_refractive_index (nu n0 n1 cc : ℝ) (hnu : 0 < nu) (hn0 : 0 < n0) (hn1 : 0 < n1) (hcc : 0 < cc) :
    deriv (fun nu ↦ 2 * (4 * π / 3) * (2 * π * (n0 + n1 * nu) * nu / cc) ^ 3 / (2 * π) ^ 3) nu = 8 * π * (n0 + n1 * nu) ^ 2 * nu ^ 2 / (cc ^ 2 * (cc / (n0 + 2 * n1 * nu))) := by
  have hder : HasDerivAt (fun nu ↦ 2 * (4 * π / 3) * (2 * π * (n0 + n1 * nu) * nu / cc) ^ 3 / (2 * π) ^ 3) _ nu :=
    ((((((((hasDerivAt_id' _).const_mul n1).const_add n0).const_mul (2 * π)).fun_mul (hasDerivAt_id' _)).div_const cc).fun_pow 3).const_mul (2 * (4 * π / 3))).div_const ((2 * π) ^ 3)
  rw [hder.deriv]
  grind

/-- The factor 8πn²ν²/c² that links the emission cross section to the photon spectrum per unit frequency, taken at ν = c/λ and multiplied by −dν/dλ, equals 8πc·n²/λ⁴. Here x is the vacuum wavelength λ. -/
theorem fluorescence_prefactor_per_unit_wavelength (x n0 cc : ℝ) (hx : 0 < x) (hn0 : 0 < n0) (hcc : 0 < cc) :
    (-(8 * π * n0 ^ 2 * (cc / x) ^ 2 / cc ^ 2)) * deriv (fun x ↦ cc / x) x = 8 * π * cc * n0 ^ 2 / x ^ 4 := by
  have hder : HasDerivAt (fun x ↦ cc / x) _ x :=
    (hasDerivAt_const _ cc).fun_div (hasDerivAt_id' _) (by positivity)
  rw [hder.deriv]
  field_simp
  ring

/-- The golden-rule factor 2π/(ħ·v_g), with ħ = h/2π and v_g = c/n, times the dipole coupling factor hν/(2ε₀n²) equals 2π²ν/(ε₀nc), the prefactor of the reduced band in a cross section. -/
theorem dipole_cross_section_prefactor (nu n0 cc hh ep : ℝ) (hnu : 0 < nu) (hn0 : 0 < n0) (hcc : 0 < cc) (hhh : 0 < hh)
    (hep : 0 < ep) :
    2 * π / (hh / (2 * π)) * (n0 / cc) * hh * nu / (2 * ep * n0 ^ 2) = 2 * π ^ 2 * nu / (ep * n0 * cc) := by
  field_simp

/-- The factor 8πn²ν²/c² times the cross-section prefactor 2π²ν/(ε₀nc) equals 16π³nν³/(ε₀c³), the prefactor of the reduced emission band in the fluorescence spectrum. -/
theorem dipole_fluorescence_prefactor (nu n0 cc ep : ℝ) (hnu : 0 < nu) (hn0 : 0 < n0) (hcc : 0 < cc) (hep : 0 < ep) :
    8 * π * n0 ^ 2 * nu ^ 2 / cc ^ 2 * 2 * π ^ 2 * nu / (ep * n0 * cc) = 16 * π ^ 3 * n0 * nu ^ 3 / (ep * cc ^ 3) := by
  field_simp
  ring

/-- At photon energy x, the exponent of a Gaussian absorption band plus the McCumber exponent (μ − x)/kT equals the exponent of a Gaussian of the same variance centred at Ea − s²/kT, plus the terms (μ − Ea)/kT + s²/(2(kT)²), which do not depend on x. -/
theorem gaussian_emission_exponent_by_completing_square (x t s Ea m0 : ℝ) (hx : 0 < x) (ht : 0 < t) (hs : 0 < s) (hEa : 0 < Ea) (hm0 : 0 < m0) :
    (-(x - Ea) ^ 2) / (2 * s ^ 2) + (m0 - x) / t = (-(x - Ea + s ^ 2 / t) ^ 2) / (2 * s ^ 2) + (m0 - Ea) / t + s ^ 2 / (2 * t ^ 2) := by
  field_simp
  ring

/-- The constant terms (μ − Ea)/kT + s²/(2(kT)²) of the emission exponent equal (μ − Eₘ)/kT, where Eₘ is the midpoint between the absorption centre Ea and the emission centre Ea − s²/kT. -/
theorem gaussian_constant_terms_via_band_midpoint (t s Ea m0 : ℝ) (ht : 0 < t) (hs : 0 < s) (hEa : 0 < Ea) (hm0 : 0 < m0) :
    (m0 - Ea) / t + s ^ 2 / (2 * t ^ 2) = (m0 - (Ea + (Ea - s ^ 2 / t)) / 2) / t := by
  ring

/-- Take a single line whose Gaussian profiles have variance 2·Lr·kT and are centred Lr above the zero-phonon energy in absorption and Lr below it in emission. At a photon energy x above the zero-phonon energy, the emission exponent minus the absorption exponent equals −x/kT. -/
theorem single_line_emission_minus_absorption_exponent (x t Lr : ℝ) (hx : 0 < x) (ht : 0 < t) (hLr : 0 < Lr) :
    (-(x + Lr) ^ 2) / (4 * Lr * t) + (x - Lr) ^ 2 / (4 * Lr * t) = (-x) / t := by
  field_simp
  ring

end AbsorptionAndEmissionOfThermalCentres
